import Mathlib

/-!
# Phase-space compressibility, invariant measures and flows with friction

A flow with divergence κ has the invariant measure exp(−w)dx if dw/dt = κ. Three flows appear.

For the example dx/dt = −x³, with κ = −3x², xt = y/√(1+2y²t) is the position at time t>0, starting from y>0.

For a free Nosé–Hoover particle, p is the momentum, zt the friction variable ζ, and et its time integral η; dp/dt = −ζp.

For the underdamped oscillator, q is the displacement, p the momentum, mo the mass m>0, gs the damping rate γ>0, Om the damped angular frequency Ω>0, and ks the stiffness k = m(Ω²+γ²/4). The flow is vq = dq/dt = p/m and vp = dp/dt = −kq−γp. The variable uu is u = Ωq, zz is z = p/m+γq/2, and Gq is G = p²/(2m)+kq²/2+γqp/2.
-/

open Real

namespace PhaseSpaceCompressibilityInvariantMeasuresAnd

/-- The trajectory x(t) = y/√(1 + 2y²t) obeys dx/dt = −x³ for t > 0 and y > 0. -/
theorem trajectory_solves_cubic_decay (t y xt : ℝ) (ht : 0 < t) (hy : 0 < y) (ext : xt = y / √(1 + 2 * y ^ 2 * t)) :
    deriv (fun t ↦ y / √(1 + 2 * y ^ 2 * t)) t = -xt ^ 3 := by
  subst ext
  have hder : HasDerivAt (fun t ↦ y / √(1 + 2 * y ^ 2 * t)) _ t :=
    (hasDerivAt_const _ y).fun_div ((((hasDerivAt_id' _).const_mul (2 * y ^ 2)).const_add 1).sqrt (by positivity)) (by positivity)
  rw [hder.deriv]
  ring

/-- Along the trajectory x(t) = y/√(1 + 2y²t), the function w = 3 ln x changes at the rate −3x², the compressibility of the flow dx/dt = −x³. -/
theorem cubic_decay_three_log_rate_eq_compressibility (t y xt : ℝ) (ht : 0 < t) (hy : 0 < y) (ext : xt = y / √(1 + 2 * y ^ 2 * t)) :
    deriv (fun t ↦ 3 * log (y / √(1 + 2 * y ^ 2 * t))) t = (-3) * xt ^ 2 := by
  subst ext
  have hder : HasDerivAt (fun t ↦ 3 * log (y / √(1 + 2 * y ^ 2 * t))) _ t :=
    (((hasDerivAt_const _ y).fun_div ((((hasDerivAt_id' _).const_mul (2 * y ^ 2)).const_add 1).sqrt (by positivity)) (by positivity)).log (by positivity)).const_mul 3
  rw [hder.deriv]
  field_simp
  ring

/-- For x = y/√(1 + 2y²t), the Jacobian ∂x/∂y divided by x³ equals 1/y³. That is, dx/x³ = dy/y³. -/
theorem cubic_decay_preserves_inverse_cube_measure (t y xt : ℝ) (ht : 0 < t) (hy : 0 < y) (ext : xt = y / √(1 + 2 * y ^ 2 * t)) :
    deriv (fun y ↦ y / √(1 + 2 * y ^ 2 * t)) y / xt ^ 3 = 1 / y ^ 3 := by
  subst ext
  have hder : HasDerivAt (fun y ↦ y / √(1 + 2 * y ^ 2 * t)) _ y :=
    (hasDerivAt_id' _).fun_div ((((((hasDerivAt_id' _).fun_pow 2).const_mul 2).mul_const t).const_add 1).sqrt (by positivity)) (by positivity)
  rw [hder.deriv]
  field_simp
  rw [Real.sq_sqrt (by positivity)]
  ring

/-- The quantity p exp η satisfies −ζp ∂(p exp η)/∂p = −ζ ∂(p exp η)/∂η. Thus the contributions of dp/dt = −ζp and dη/dt = ζ to its rate of change cancel. -/
theorem nose_hoover_p_exp_eta_rate_terms_cancel (p zt et : ℝ) :
    (-zt) * p * deriv (fun p ↦ p * exp et) p = (-zt) * deriv (fun et ↦ p * exp et) et := by
  have hder1 : HasDerivAt (fun p ↦ p * exp et) _ p :=
    (hasDerivAt_id' _).mul_const (exp et)
  have hder2 : HasDerivAt (fun et ↦ p * exp et) _ et :=
    (hasDerivAt_id' _).exp.const_mul p
  rw [hder1.deriv, hder2.deriv]
  ring

/-- Along the flow of the damped oscillator, u = Ωq changes at the rate Ωz − γu/2. -/
theorem damped_oscillator_rate_of_u (mo Om gs q p uu ks vp vq zz : ℝ) (hmo : 0 < mo) (hOm : 0 < Om) (hgs : 0 < gs)
    (euu : uu = Om * q) (eks : ks = mo * (Om ^ 2 + gs ^ 2 / 4))
    (evp : vp = (-ks) * q - gs * p) (evq : vq = p / mo) (ezz : zz = p / mo + gs * q / 2) :
    vq * deriv (fun q ↦ Om * q) q + vp * 0 = Om * zz - gs * uu / 2 := by
  subst ezz evq evp eks euu
  have hder : HasDerivAt (fun q ↦ Om * q) _ q :=
    (hasDerivAt_id' _).const_mul Om
  rw [hder.deriv]
  ring

/-- Along the flow of the damped oscillator, z = p/m + γq/2 changes at the rate −Ωu − γz/2. -/
theorem damped_oscillator_rate_of_z (mo Om gs q p uu ks vp vq zz : ℝ) (hmo : 0 < mo) (hOm : 0 < Om) (hgs : 0 < gs)
    (euu : uu = Om * q) (eks : ks = mo * (Om ^ 2 + gs ^ 2 / 4))
    (evp : vp = (-ks) * q - gs * p) (evq : vq = p / mo) (ezz : zz = p / mo + gs * q / 2) :
    vq * deriv (fun q ↦ p / mo + gs * q / 2) q + vp * deriv (fun p ↦ p / mo + gs * q / 2) p = (-Om) * uu - gs * zz / 2 := by
  subst ezz evq evp eks euu
  have hder1 : HasDerivAt (fun q ↦ p / mo + gs * q / 2) _ q :=
    (((hasDerivAt_id' _).const_mul gs).div_const 2).const_add (p / mo)
  have hder2 : HasDerivAt (fun p ↦ p / mo + gs * q / 2) _ p :=
    ((hasDerivAt_id' _).div_const mo).add_const (gs * q / 2)
  rw [hder1.deriv, hder2.deriv]
  field_simp
  ring

/-- The quadratic form G = p²/(2m) + kq²/2 + γqp/2 equals m(u² + z²)/2, half the mass times the squared radius in the (u, z) plane. -/
theorem quadratic_form_eq_half_mass_mul_radius_sq (mo Om gs q p ks Gq uu zz : ℝ) (hmo : 0 < mo) (hOm : 0 < Om) (hgs : 0 < gs)
    (eks : ks = mo * (Om ^ 2 + gs ^ 2 / 4))
    (eGq : Gq = p ^ 2 / (2 * mo) + ks * q ^ 2 / 2 + gs * q * p / 2) (euu : uu = Om * q)
    (ezz : zz = p / mo + gs * q / 2) :
    mo * (uu ^ 2 + zz ^ 2) / 2 = Gq := by
  subst ezz euu eGq eks
  field_simp
  ring

end PhaseSpaceCompressibilityInvariantMeasuresAnd
